import Mathlib

/-!
# Biaxial modulus and Maxwell relaxation of growth stress in a planar oxide film

A thin, flat, isotropic oxide grows on silicon under constant steam pressure P; the wafer fixes its in-plane dimensions. Strains are small, volume change is elastic, and shear follows Maxwell flow with constant viscosity et. Tension is positive, and the normal stress is −P.

The growth stress is the in-plane stress minus the normal stress. Sg denotes it, or its initial value where the time tt appears. Y is Young's modulus and v Poisson's ratio. Kb and G are the bulk and shear moduli, written Kv and Gv when expressed through Y and v. With the hydrostatic load removed, e0 is the imposed in-plane strain and ez the normal strain. Mel is the elastic biaxial modulus, lam the Laplace variable, and Gl the transformed shear modulus, with 1/Gl = 1/G + 1/(et·lam). The theorems take Sg, e0 and v positive.
-/

open Real

namespace BiaxialModulusAndMaxwellRelaxationOf

/-- With both in-plane stresses equal to Sg − P and normal stress −P, Hooke's expression for the in-plane elastic strain equals [(1 − v)·Sg − (1 − 2v)·P]/Y. -/
theorem in_plane_elastic_strain_from_growth_stress_and_pressure (Sg P Y v : ℝ) (hSg : 0 < Sg) (hP : 0 < P) (hY : 0 < Y) (hv : 0 < v) :
    (Sg - P - v * (Sg - P - P)) / Y = ((1 - v) * Sg - (1 - 2 * v) * P) / Y := by
  ring

/-- For a growth stress that decays exponentially from Sg with time constant 6·et·(1 − v)/Y, the elastic and viscous in-plane strain rates add up to zero. -/
theorem exponential_decay_satisfies_strain_rate_balance (Sg Y et tt v : ℝ) (hSg : 0 < Sg) (hY : 0 < Y) (het : 0 < et) (htt : 0 < tt) (hv : 0 < v)
    (hne : 6 * et * (1 - v) ≠ 0) :
    (1 - v) / Y * deriv (fun tt ↦ Sg * exp ((-tt) * Y / (6 * et * (1 - v)))) tt + Sg * exp ((-tt) * Y / (6 * et * (1 - v))) / (6 * et) = 0 := by
  have hder : HasDerivAt (fun tt ↦ Sg * exp ((-tt) * Y / (6 * et * (1 - v)))) _ tt :=
    (((hasDerivAt_id' _).fun_neg.mul_const Y).div_const (6 * et * (1 - v))).exp.const_mul Sg
  rw [hder.deriv]
  grind

/-- In the elastic film with in-plane strain e0, the normal strain ez = −2(3Kb − 2G)·e0/(3Kb + 4G) makes the normal traction vanish. -/
theorem normal_strain_gives_zero_normal_traction (Kb G e0 ez : ℝ) (hKb : 0 < Kb) (hG : 0 < G) (he0 : 0 < e0)
    (eez : ez = (-2) * (3 * Kb - 2 * G) * e0 / (3 * Kb + 4 * G)) :
    Kb * (2 * e0 + ez) + 2 * G * (ez - (2 * e0 + ez) / 3) = 0 := by
  subst eez
  field_simp
  ring

/-- At the traction-free normal strain, the elastic growth stress 2G·(e0 − ez) equals e0 times the biaxial modulus 18·Kb·G/(3Kb + 4G). -/
theorem growth_stress_eq_biaxial_modulus_mul_strain (Kb G e0 ez : ℝ) (hKb : 0 < Kb) (hG : 0 < G) (he0 : 0 < e0)
    (eez : ez = (-2) * (3 * Kb - 2 * G) * e0 / (3 * Kb + 4 * G)) :
    2 * G * (e0 - ez) = 18 * Kb * G / (3 * Kb + 4 * G) * e0 := by
  subst eez
  field_simp
  ring

/-- With Kv = Y/[3(1 − 2v)] and Gv = Y/[2(1 + v)], the biaxial modulus 18·Kv·Gv/(3Kv + 4Gv) equals Y/(1 − v), provided the denominators are nonzero. -/
theorem biaxial_modulus_from_young_modulus_and_poisson_ratio (Y v Gv Kv : ℝ) (hY : 0 < Y) (hv : 0 < v) (hne : 3 * (1 - 2 * v) ≠ 0)
    (hne1 : 3 * Kv + 4 * Gv ≠ 0) (hne2 : 1 - v ≠ 0) (eGv : Gv = Y / (2 * (1 + v)))
    (eKv : Kv = Y / (3 * (1 - 2 * v))) :
    18 * Kv * Gv / (3 * Kv + 4 * Gv) = Y / (1 - v) := by
  subst eKv eGv
  grind

/-- Replacing the shear modulus by its Maxwell transform Gl, with the bulk modulus unchanged, turns the biaxial modulus into Mel·lam/[lam + Mel/(6·et)]. -/
theorem transformed_biaxial_modulus_has_maxwell_form (et Kb G lam Gl Mel : ℝ) (het : 0 < et) (hKb : 0 < Kb) (hG : 0 < G) (hlam : 0 < lam)
    (eGl : Gl = 1 / (1 / G + 1 / (et * lam))) (eMel : Mel = 18 * Kb * G / (3 * Kb + 4 * G)) :
    18 * Kb * Gl / (3 * Kb + 4 * Gl) = Mel * lam / (lam + Mel / (6 * et)) := by
  subst eMel eGl
  field_simp
  ring

/-- The biaxial relaxation time 6·et/Mel is the sum of the shear relaxation time et/G and the bulk term 4·et/(3Kb). -/
theorem biaxial_relaxation_time_eq_shear_time_add_bulk_term (et Kb G Mel : ℝ) (het : 0 < et) (hKb : 0 < Kb) (hG : 0 < G)
    (eMel : Mel = 18 * Kb * G / (3 * Kb + 4 * G)) :
    6 * et / Mel = et / G + 4 * et / (3 * Kb) := by
  subst eMel
  field_simp
  ring

end BiaxialModulusAndMaxwellRelaxationOf
